import Mathlib

/-!
# Temperature dependence of the nitrogen pressure over Si, SiO₂ and Si₂N₂O

Solid Si, SiO₂ and Si₂N₂O coexist with ideal N₂ gas through the reaction 3/2 Si + 1/2 SiO₂ + N₂ ⇌ Si₂N₂O. The solids are pure, and their Gibbs energies do not depend on pressure. The standard reaction enthalpy ΔH and entropy ΔS, per mole of Si₂N₂O formed, are taken as negative and independent of the temperature T. The nitrogen pressure p* of this coexistence, relative to the standard pressure p₀, then obeys ln(p*/p₀) = b − a/T, where a = −ΔH/R, b = −ΔS/R and R is the gas constant. The variable x is the temperature T in the first theorem and the inverse temperature 1/T in the second.
-/

open Real

namespace TemperatureDependenceOfTheNitrogenPressure

/-- The derivative of ln(p*/p₀) = b − a/T with respect to the temperature T is a/T². -/
theorem deriv_log_coexistence_pressure_wrt_temperature (x a b : ℝ) (hx : 0 < x) (ha : 0 < a) (hb : 0 < b) :
    deriv (fun x ↦ b - a / x) x = a / x ^ 2 := by
  have hder : HasDerivAt (fun x ↦ b - a / x) _ x :=
    ((hasDerivAt_const _ a).fun_div (hasDerivAt_id' _) (by positivity)).const_sub b
  rw [hder.deriv]
  ring

/-- As a function of the inverse temperature 1/T, the pressure ratio p*/p₀ = exp(b − a/T) has the slope −a · exp(b) at 1/T = 0. -/
theorem deriv_coexistence_pressure_at_zero_inverse_temperature (a b : ℝ) (ha : 0 < a) (hb : 0 < b) :
    deriv (fun x ↦ exp (b - a * x)) 0 = (-a) * exp b := by
  have hder : HasDerivAt (fun x ↦ exp (b - a * x)) _ 0 :=
    (((hasDerivAt_id' _).const_mul a).const_sub b).exp
  rw [hder.deriv]
  ring

end TemperatureDependenceOfTheNitrogenPressure
